import Mathlib

/-!
# Signal-to-noise ratio of n photodiodes sharing one readout

In an image sensor, n pixels share one floating node and one set of readout transistors. Each pixel collects light over the area a − b/n, where a is its light area without these transistors and b is the area of one set. The node capacitance is Cc + n·Cs, where Cc is independent of n and Cs is added per photodiode. The photodiodes are read one at a time, with reset and complete charge transfer. Illumination is uniform, dark charge is zero, and the readout noise voltage is independent of n. The readout-noise-limited signal-to-noise ratio is then a positive constant times fom = (a − b/n)/(Cc + n·Cs). P and D abbreviate polynomials in n: the numerators of the derivative of fom and of its step from n to n + 1. All of a, b, Cc, Cs and n are positive real numbers.
-/

open Real

namespace SignalToNoiseRatioOfN

/-- The derivative with respect to n of the ratio of light area to node capacitance is P/(n²(Cc + n·Cs)²), where P = b·Cc + 2b·Cs·n − a·Cs·n². -/
theorem deriv_area_to_capacitance_ratio (a b Cc Cs n P : ℝ) (ha : 0 < a) (hb : 0 < b) (hCc : 0 < Cc) (hCs : 0 < Cs) (hn : 0 < n)
    (eP : P = b * Cc + 2 * b * Cs * n - a * Cs * n ^ 2) :
    deriv (fun n ↦ (a - b / n) / (Cc + n * Cs)) n = P / (n ^ 2 * (Cc + n * Cs) ^ 2) := by
  subst eP
  have hder : HasDerivAt (fun n ↦ (a - b / n) / (Cc + n * Cs)) _ n :=
    (((hasDerivAt_const _ b).fun_div (hasDerivAt_id' _) (by positivity)).const_sub a).fun_div (((hasDerivAt_id' _).mul_const Cs).const_add Cc) (by positivity)
  rw [hder.deriv]
  field_simp
  ring

/-- Going from n to n + 1 photodiodes changes the ratio of light area to node capacitance by D divided by the product of n(n + 1) and the node capacitances for n and n + 1. Here D = b·Cc + (2n + 1)·b·Cs − n(n + 1)·a·Cs. -/
theorem area_to_capacitance_ratio_step_for_one_more_photodiode (a b Cc Cs n D fom : ℝ) (ha : 0 < a) (hb : 0 < b) (hCc : 0 < Cc) (hCs : 0 < Cs)
    (hn : 0 < n) (eD : D = b * Cc + (2 * n + 1) * b * Cs - n * (n + 1) * a * Cs)
    (efom : fom = (a - b / n) / (Cc + n * Cs)) :
    (a - b / (n + 1)) / (Cc + (n + 1) * Cs) - fom = D / (n * (n + 1) * (Cc + n * Cs) * (Cc + (n + 1) * Cs)) := by
  subst efom eD
  field_simp
  ring

/-- The step numerator D at n, minus the same expression at n − 1, equals −2Cs(a·n − b). -/
theorem difference_of_successive_step_numerators (a b Cc Cs n D : ℝ) (ha : 0 < a) (hb : 0 < b) (hCc : 0 < Cc) (hCs : 0 < Cs) (hn : 0 < n)
    (eD : D = b * Cc + (2 * n + 1) * b * Cs - n * (n + 1) * a * Cs) :
    D - (b * Cc + (2 * (n - 1) + 1) * b * Cs - (n - 1) * (n - 1 + 1) * a * Cs) = (-2) * Cs * (a * n - b) := by
  subst eD
  ring

end SignalToNoiseRatioOfN
